import Mathlib

/-!
# Conductivity mass and strain response of holes in a two-band model

In a model of p-type GaN, non-degenerate holes occupy a heavy and a light band, both isotropic and parabolic, with masses m_h and m_l. Scattering by acoustic phonons is treated as elastic, with one squared matrix element for all transitions within and between the bands. In a weak field the mobility is e⟨τ⟩/m_c when the band tops coincide, with ⟨τ⟩ the averaged relaxation time and m_c the conductivity mass. If strain moves the light-band top by a small Δ to higher hole energy, the mobility changes by the factor 1 − (3/2)·G·Δ/(k_B T) to first order, where G = a(1 − a)/(1 + a³).

In conductivity_mass_of_two_bands, a = √m_h and b = √m_l. In the other two theorems, a = √(m_l/m_h).
-/

open Real

namespace ConductivityMassAndStrainResponseOf

/-- The ratio of the mass sums m_h^(3/2) + m_l^(3/2) and m_h^(1/2) + m_l^(1/2) equals m_h + m_l − √(m_h m_l), the conductivity mass m_c. -/
theorem conductivity_mass_of_two_bands (a b : ℝ) (ha : 0 < a) (hb : 0 < b) :
    (a ^ 3 + b ^ 3) / (a + b) = a ^ 2 - a * b + b ^ 2 := by
  field_simp
  ring

/-- The light band's share of the current at zero splitting, a/(1 + a), minus its share of the holes, a³/(1 + a³), equals the strain factor G. -/
theorem light_band_current_share_minus_hole_share (a : ℝ) (ha : 0 < a) :
    a / (1 + a) - a ^ 3 / (1 + a ^ 3) = a * (1 - a) / (1 + a ^ 3) := by
  field_simp
  ring

/-- When the heavy and light masses are exchanged, so that a becomes 1/a, the strain factor G changes sign and keeps its magnitude. -/
theorem strain_factor_changes_sign_under_band_exchange (a : ℝ) (ha : 0 < a) :
    1 / a * (1 - 1 / a) / (1 + 1 / a ^ 3) = (-a) * (1 - a) / (1 + a ^ 3) := by
  field_simp
  ring

end ConductivityMassAndStrainResponseOf
